import Mathlib

/-!
# The Weierstrass excess function for an oscillator and for a light ray

For a functional ∫ F(x, y, y′) dx, a comparison curve with slope q is compared with a field of extremals whose slope at the same point is p. The integrand of Hilbert's invariant integral is F(p) + (q − p)·F_q(p), where F_q is the derivative of F with respect to the slope. The Weierstrass excess function is F(q) minus this integrand.

In the first example, Losc = (q² − y²)/2 is the oscillator integrand F(q) in dimensionless variables, with y the height of the curve. In the second, Lray = √(1 + q²) is the integrand F(q) of the optical length in a uniform medium, divided by the refractive index. For this integrand, hil is Hilbert's integrand and Exc = Lray − hil is the excess function. All variables are real, and each deriv is taken with respect to the slope and evaluated at p.
-/

open Real

namespace TheWeierstrassExcessFunctionForAn

/-- For the oscillator integrand F = (q² − y²)/2, the excess function F(q) − F(p) − (q − p)·F_q(p) equals (q − p)²/2. -/
theorem oscillator_excess_eq_half_slope_difference_sq (y q p Losc : ℝ) (eLosc : Losc = (q ^ 2 - y ^ 2) / 2) :
    Losc - (p ^ 2 - y ^ 2) / 2 - (q - p) * deriv (fun q ↦ (q ^ 2 - y ^ 2) / 2) p = (q - p) ^ 2 / 2 := by
  subst eLosc
  have hder : HasDerivAt (fun q ↦ (q ^ 2 - y ^ 2) / 2) _ p :=
    (((hasDerivAt_id' _).fun_pow 2).sub_const (y ^ 2)).div_const 2
  rw [hder.deriv]
  ring

/-- For the optical length integrand per unit refractive index, F = √(1 + q²), the excess function at field slope p and comparison slope q equals √(1 + q²) − (1 + pq)/√(1 + p²). -/
theorem light_ray_excess_closed_form (q p Lray hil Exc : ℝ) (hne : √(1 + p ^ 2) ≠ 0) (eLray : Lray = √(1 + q ^ 2))
    (ehil : hil = √(1 + p ^ 2) + (q - p) * deriv (fun q ↦ √(1 + q ^ 2)) p)
    (eExc : Exc = Lray - hil) :
    Exc = √(1 + q ^ 2) - (1 + p * q) / √(1 + p ^ 2) := by
  subst eExc ehil eLray
  have hder : HasDerivAt (fun q ↦ √(1 + q ^ 2)) _ p :=
    (((hasDerivAt_id' _).fun_pow 2).const_add 1).sqrt (by positivity)
  rw [hder.deriv]
  field_simp
  rw [Real.sq_sqrt (by positivity)]
  ring

end TheWeierstrassExcessFunctionForAn
